import Mathlib

/-!
# Open Strip Between an Edge Burr and the Bond Line of a Die

A die lies on a rigid, flat wafer. A rigid burr along one straight edge props up its lower face, and further in the die is bonded flat. The die is a uniform, isotropic, linearly elastic thin plate with small slopes, without shear strain or mid-plane stretching. Adhesion acts only in contact; weight, external pressing force and gas pressure differences are zero. The burr applies no bending moment.

H is the height of the burr, a the width of the open strip from the propped edge to the bond line, x the distance from the propped edge, and w the gap under the die at x. t is the thickness of the die, Ep its plane-strain modulus (Young's modulus divided by 1 − ν², with Poisson's ratio ν), and W the work of adhesion per area. Energies are counted per length of edge, from the flat, fully bonded die.
-/

open Real

namespace OpenStripBetweenAnEdgeBurr

/-- At the propped edge, x = 0, the cubic gap profile has the height H of the burr. -/
theorem gap_at_burr_eq_burr_height (a H : ℝ) (ha : 0 < a) (hH : 0 < H) :
    H * (1 - 3 * 0 / (2 * a) + 0 ^ 3 / (2 * a ^ 3)) = H := by
  ring

/-- At the bond line, x = a, the cubic gap profile has height zero. -/
theorem gap_at_bond_line_eq_zero (a H : ℝ) (ha : 0 < a) (hH : 0 < H) :
    H * (1 - 3 * a / (2 * a) + a ^ 3 / (2 * a ^ 3)) = 0 := by
  field_simp
  ring

/-- The cubic gap profile w factors into H/2 times (1 − x/a)² times (2 + x/a). -/
theorem gap_profile_factorization (x a H w : ℝ) (hx : 0 < x) (ha : 0 < a) (hH : 0 < H)
    (ew : w = H * (1 - 3 * x / (2 * a) + x ^ 3 / (2 * a ^ 3))) :
    w = H / 2 * (1 - x / a) ^ 2 * (2 + x / a) := by
  subst ew
  ring

/-- The total energy is the bending energy Ep t³H²/(8a³) plus the adhesion energy given up, Wa. Its derivative with respect to the strip width a is W − 3 Ep t³H²/(8a⁴). -/
theorem deriv_total_energy_wrt_strip_width (a t H W Ep : ℝ) (ha : 0 < a) (ht : 0 < t) (hH : 0 < H) (hW : 0 < W) (hEp : 0 < Ep) :
    deriv (fun a ↦ Ep * t ^ 3 * H ^ 2 / (8 * a ^ 3) + W * a) a = W - 3 * Ep * t ^ 3 * H ^ 2 / (8 * a ^ 4) := by
  have hder : HasDerivAt (fun a ↦ Ep * t ^ 3 * H ^ 2 / (8 * a ^ 3) + W * a) _ a :=
    ((hasDerivAt_const _ (Ep * t ^ 3 * H ^ 2)).fun_div (((hasDerivAt_id' _).fun_pow 3).const_mul 8) (by positivity)).fun_add ((hasDerivAt_id' _).const_mul W)
  rw [hder.deriv]
  field_simp
  ring

end OpenStripBetweenAnEdgeBurr
